import Mathlib

/-!
# Differential pumping of an electron microscope column: pressure ratio and pump speeds

Gas passes from an electron microscope's chamber through apertures into three pumped stages, the last holding the electron gun. Flow is steady, isothermal and molecular, with no other gas source. Aperture i, preceding stage i, passes conductance × pressure difference; each pump removes speed × stage pressure. The conductances are k1, k2, k3 (k4 for an added stage), the pump speeds s1, s2, s3, their total st.

The chamber-to-gun pressure ratio is R = ∏(1 + Aᵢ/kᵢ), where Aᵢ, the combined speed behind aperture i, obeys A₃ = s3 and Aᵢ = sᵢ + kᵢ₊₁Aᵢ₊₁/(kᵢ₊₁ + Aᵢ₊₁). For speeds far above the conductances, R ≈ R₀ = ∏(sᵢ/kᵢ).

In the transfer theorem, s1 is the common initial speed and x the fraction moved from gun to first stage. In the series theorem, s2 stands for A₂.
-/

open Real

namespace DifferentialPumpingOfAnElectronMicroscope

/-- The derivative of ln R₀, with R₀ = s1·s2·s3/(k1·k2·k3), with respect to the first pump speed s1 is 1/s1. -/
theorem deriv_log_approx_pressure_ratio_eq_inverse_speed (s1 s2 s3 k1 k2 k3 : ℝ) (hs1 : 0 < s1) (hs2 : 0 < s2) (hs3 : 0 < s3) (hk1 : 0 < k1)
    (hk2 : 0 < k2) (hk3 : 0 < k3) :
    deriv (fun s1 ↦ log (s1 * s2 * s3 / (k1 * k2 * k3))) s1 = 1 / s1 := by
  have hder : HasDerivAt (fun s1 ↦ log (s1 * s2 * s3 / (k1 * k2 * k3))) _ s1 :=
    ((((hasDerivAt_id' _).mul_const s2).mul_const s3).div_const (k1 * k2 * k3)).log (by positivity)
  rw [hder.deriv]
  field_simp

/-- Start from three equal speeds s1 and move a fraction x > 0, x ≠ 1, of the gun's speed to the first stage. The old product of speeds divided by the new one, which is the factor on the gun pressure in the approximation R₀, equals 1/(1 − x²). -/
theorem approx_pressure_factor_of_speed_transfer (s1 x : ℝ) (hs1 : 0 < s1) (hx : 0 < x) (hne : (1 + x) * s1 * s1 * ((1 - x) * s1) ≠ 0)
    (hne1 : 1 - x ^ 2 ≠ 0) :
    s1 ^ 3 / ((1 + x) * s1 * s1 * ((1 - x) * s1)) = 1 / (1 - x ^ 2) := by
  grind

/-- With the same total speed st divided equally in each case, R₀ for three stages divided by R₀ for four stages, the added aperture having conductance k4, equals (4/3)³·4·k4/st. -/
theorem approx_pressure_factor_of_fourth_stage (k1 k2 k3 k4 st : ℝ) (hk1 : 0 < k1) (hk2 : 0 < k2) (hk3 : 0 < k3) (hk4 : 0 < k4)
    (hst : 0 < st) :
    (st / 3) ^ 3 / (k1 * k2 * k3) / ((st / 4) ^ 4 / (k1 * k2 * k3 * k4)) = (4 / 3) ^ 3 * 4 * k4 / st := by
  field_simp

/-- For three stages, the product R of the factors 1 + Aᵢ/kᵢ equals (D₁D₂D₃ − k2²·D₃ − k3²·D₁)/(k1·k2·k3), where D₁ = s1 + k1 + k2, D₂ = s2 + k2 + k3 and D₃ = s3 + k3. -/
theorem three_stage_pressure_ratio_closed_form (s1 s2 s3 k1 k2 k3 : ℝ) (hs1 : 0 < s1) (hs2 : 0 < s2) (hs3 : 0 < s3) (hk1 : 0 < k1)
    (hk2 : 0 < k2) (hk3 : 0 < k3) :
    (1 + s3 / k3) * (1 + (s2 + k3 * s3 / (k3 + s3)) / k2) * (1 + (s1 + k2 * (s2 + k3 * s3 / (k3 + s3)) / (k2 + s2 + k3 * s3 / (k3 + s3))) / k1) = ((s1 + k1 + k2) * (s2 + k2 + k3) * (s3 + k3) - k2 ^ 2 * (s3 + k3) - k3 ^ 2 * (s1 + k1 + k2)) / (k1 * k2 * k3) := by
  field_simp
  ring

/-- The effective speed k2·s2/(k2 + s2) of an aperture of conductance k2 in series with a speed s2 behind it equals k2 − k2²/(k2 + s2). -/
theorem series_speed_eq_conductance_minus_correction (s2 k2 : ℝ) (hs2 : 0 < s2) (hk2 : 0 < k2) :
    k2 * s2 / (k2 + s2) = k2 - k2 ^ 2 / (k2 + s2) := by
  field_simp
  ring

end DifferentialPumpingOfAnElectronMicroscope
